import Mathlib

/-!
# Growth rate and phase mismatch in degenerate four-wave mixing

In a lossless single-mode Kerr waveguide with nonlinear coefficient γ, an undepleted pump of power P at angular frequency ωp couples a weak signal and idler at ωp ± Ω. With propagation constant β(ω), the linear phase mismatch is Δβ = β(ωp + Ω) + β(ωp − Ω) − 2β(ωp). The coupled amplitude equations give the squared amplitude growth rate g² = (γP)² − (Δβ/2 + γP)², taken here as given. A pulsed pump is treated quasi-continuously: each time slice τ has its own power P(τ).

In the first theorem, b is γP and D is Δβ. In the second, Om is Ω, c0 is β(ωp), and c1, c2, c3, c4 are the first to fourth derivatives of β with respect to ω at ωp. In the third, b is γ alone, pw is P(τ), and pk is the peak pump power P₀.
-/

open Real

namespace GrowthRateAndPhaseMismatchIn

/-- For γP > 0, the squared growth rate (γP)² − (Δβ/2 + γP)² equals −Δβ(γP + Δβ/4). -/
theorem squared_growth_rate_factorization (b D : ℝ) (hb : 0 < b) :
    b ^ 2 - (D / 2 + b) ^ 2 = (-D) * (b + D / 4) := by
  ring

/-- With β replaced by its fourth-order Taylor polynomial about ωp, the linear phase mismatch at detuning Ω > 0 equals c2·Ω² + c4·Ω⁴/12. The constant and odd-order terms cancel. -/
theorem phase_mismatch_of_quartic_dispersion (Om c0 c1 c2 c3 c4 : ℝ) (hOm : 0 < Om) :
    c0 + c1 * Om + c2 * Om ^ 2 / 2 + c3 * Om ^ 3 / 6 + c4 * Om ^ 4 / 24 + (c0 + c1 * (-Om) + c2 * (-Om) ^ 2 / 2 + c3 * (-Om) ^ 3 / 6 + c4 * (-Om) ^ 4 / 24) - 2 * c0 = c2 * Om ^ 2 + c4 * Om ^ 4 / 12 := by
  ring

/-- For positive γ, P(τ) and P₀, and with Δβ = −2γP₀ (phase matching at the pulse peak), the squared growth rate in the slice of pump power P(τ) equals γ²P₀(2P(τ) − P₀). -/
theorem squared_growth_rate_when_phase_matched_at_pulse_peak (b pw pk : ℝ) (hb : 0 < b) (hpw : 0 < pw) (hpk : 0 < pk) :
    (b * pw) ^ 2 - ((-2) * b * pk / 2 + b * pw) ^ 2 = b ^ 2 * pk * (2 * pw - pk) := by
  ring

end GrowthRateAndPhaseMismatchIn
